import Mathlib

/-!
# Debye lowering of the ionisation energy in a plasma

An ion of charge number z − 1 loses an electron in a neutral plasma of electrons (density ne) and ions of charge number z (density ni); the parent ions are too dilute to screen. Neutrality gives ne = z·ni, and n = ne + ni is the total density. The particles are point charges obeying Boltzmann statistics, and screening is linearised (Debye). Here t is the thermal energy kT, and b = q²/(4πε₀), with q the elementary charge. The Debye length is lam, and kapsq is its inverse square, taken as 4π·b·(ne + z²·ni)/t. A particle of charge number ζ is taken to have the excess chemical potential −ζ²·b/(2·lam). The ionisation depression is the excess chemical potential of the parent ion minus those of the product ion and the electron.
-/

open Real

namespace DebyeLoweringOfTheIonisationEnergy

/-- The Debye excess chemical potential of the ion of charge number z − 1, minus those of the ion of charge number z and of the electron, equals z·b/lam. -/
theorem debye_depression_from_excess_chemical_potentials (lam b z : ℝ) (hlam : 0 < lam) (hb : 0 < b) (hz : 0 < z) :
    (-(z - 1) ^ 2) * b / (2 * lam) - (-z ^ 2) * b / (2 * lam) - (-(-1) ^ 2) * b / (2 * lam) = z * b / lam := by
  ring

/-- With ne = z·n/(1 + z) and ni = n/(1 + z), the inverse square Debye length 4π·b·(ne + z²·ni)/t equals 4π·b·z·n/t. -/
theorem inverse_square_debye_length_from_total_density (b t z n ne ni kapsq : ℝ) (hb : 0 < b) (ht : 0 < t) (hz : 0 < z) (hn : 0 < n)
    (ene : ne = z * n / (1 + z)) (eni : ni = n / (1 + z))
    (ekapsq : kapsq = 4 * π * b * (ne + z ^ 2 * ni) / t) :
    kapsq = 4 * π * b * z * n / t := by
  subst ekapsq eni ene
  field_simp

end DebyeLoweringOfTheIonisationEnergy
